import Mathlib

/-!
# Bragg–Williams theory of B2 ordering in a model β-brass

N atoms of Cu (A) and Zn (B) fill a rigid body-centred cubic lattice, each with z nearest neighbours; x is the Zn fraction. In the theorems, zz is the product zN, nab counts unlike bonds, and eAA, eBB, eAB are constant bond energies, with V = (eAA + eBB)/2 − eAB. Sites are occupied independently (Bragg–Williams approximation), with Zn probability xa on cube corners and xb on cube centres. The order parameter is y = xa − xb; p = x(1 − x), and d = 1 − 2x measures the Zn deficit.

Taken as given from minimising the free energy are the transition temperature, kTc = 2zVp (k is Boltzmann's constant), the law y² ≈ D(1 − T/Tc) just below Tc with D = 12p²/(1 − 3p), and the heat-capacity jump per atom, Δc = kD/(8p). The theorems are algebraic steps of this treatment.
-/

open Real

namespace BraggWilliamsTheoryOfBOrdering

/-- With (zz(1 − x) − nab)/2 Cu–Cu bonds, (zz·x − nab)/2 Zn–Zn bonds and nab unlike bonds, the total bond energy equals (zz/2)((1 − x)eAA + x·eBB), a term fixed by the composition, minus V·nab. -/
theorem bond_energy_in_terms_of_unlike_bonds (x zz nab eAA eBB eAB : ℝ) (hx : 0 < x) (hzz : 0 < zz) (hnab : 0 < nab) :
    eAA * (zz * (1 - x) - nab) / 2 + eBB * (zz * x - nab) / 2 + eAB * nab = zz / 2 * ((1 - x) * eAA + x * eBB) - ((eAA + eBB) / 2 - eAB) * nab := by
  ring

/-- For independently occupied sublattices with Zn fractions xa = x + y/2 and xb = x − y/2, the probability xa(1 − xb) + xb(1 − xa) that a bond is unlike equals 2p + y²/2. -/
theorem unlike_bond_probability (x y p xa xb : ℝ) (hx : 0 < x) (hy : 0 < y) (ep : p = x * (1 - x)) (exa : xa = x + y / 2)
    (exb : xb = x - y / 2) :
    xa * (1 - xb) + xb * (1 - xa) = 2 * p + y ^ 2 / 2 := by
  subst exb exa ep
  ring

/-- The cubes of the Zn and Cu fractions add up to 1 − 3p. -/
theorem sum_of_cubed_atomic_fractions (x p : ℝ) (hx : 0 < x) (ep : p = x * (1 - x)) :
    x ^ 3 + (1 - x) ^ 3 = 1 - 3 * p := by
  subst ep
  ring

/-- The negative of half the unlike-bond probability, −(p + y²/4), equals the product xa·xb of the sublattice Zn fractions minus the overall Zn fraction x. -/
theorem half_unlike_bond_probability_via_sublattice_product (x y p xa xb : ℝ) (hx : 0 < x) (hy : 0 < y) (ep : p = x * (1 - x)) (exa : xa = x + y / 2)
    (exb : xb = x - y / 2) :
    -(p + y ^ 2 / 4) = xa * xb - x := by
  subst exb exa ep
  ring

/-- At x = (1 − d)/2, the expression 2x(1 − x) for kTc/(zV) equals (1 − d²)/2. -/
theorem reduced_transition_temperature_in_zinc_deficit (d : ℝ) (hd : 0 < d) :
    2 * ((1 - d) / 2 * (1 - (1 - d) / 2)) = (1 - d ^ 2) / 2 := by
  ring

/-- At x = (1 − d)/2, the amplitude D = 12p²/(1 − 3p) of the squared order parameter equals 3(1 − d²)²/(1 + 3d²), provided 1 − 3p is nonzero. -/
theorem squared_order_parameter_amplitude_in_zinc_deficit (d : ℝ) (hd : 0 < d) (hne : 1 - 3 * ((1 - d) / 2 * (1 - (1 - d) / 2)) ≠ 0) :
    12 * ((1 - d) / 2 * (1 - (1 - d) / 2)) ^ 2 / (1 - 3 * ((1 - d) / 2 * (1 - (1 - d) / 2))) = 3 * (1 - d ^ 2) ^ 2 / (1 + 3 * d ^ 2) := by
  grind

/-- At x = (1 − d)/2, the expression D/(8p) for the heat-capacity jump per atom in units of k equals (3/2)(1 − d²)/(1 + 3d²), provided p and 1 − 3p are nonzero. -/
theorem heat_capacity_jump_in_zinc_deficit (d : ℝ) (hd : 0 < d) (hne : 8 * ((1 - d) / 2 * (1 - (1 - d) / 2)) ≠ 0)
    (hne1 : 1 - 3 * ((1 - d) / 2 * (1 - (1 - d) / 2)) ≠ 0) :
    12 * ((1 - d) / 2 * (1 - (1 - d) / 2)) ^ 2 / (1 - 3 * ((1 - d) / 2 * (1 - (1 - d) / 2))) / (8 * ((1 - d) / 2 * (1 - (1 - d) / 2))) = 3 / 2 * (1 - d ^ 2) / (1 + 3 * d ^ 2) := by
  grind

end BraggWilliamsTheoryOfBOrdering
